import Mathlib

/-!
# A doped wire with a pinned surface: steps toward its conducting core

A long, neutral cylindrical wire of radius Rs has uniform ionised donor density Ns (per volume), absolute permittivity es and pinned surface band bending ps (in volts); qs is the elementary charge. In the full-depletion approximation, electrons leave for surface states, emptying a shell around a neutral core, if one remains. The core fills the fraction x of the cross-section, and pinning requires 1 − x + x log x = b, where b = 4·es·ps/(qs·Ns·Rs²) and log is the natural logarithm. Lam is the donor charge per unit length, and F0 = Lam²/(4π·es) is the scale of the Coulomb energy per unit length. The coordinate s is the squared distance from the axis divided by Rs². Moving one electron from the surface to s > x costs the energy s − x − x log(s/x), in units of qs²·Ns·Rs²/(4·es).
-/

open Real

namespace ADopedWireWithAPinned

/-- For x > 0, the function 1 − x + x log x in the pinning condition has the derivative log x with respect to the core fraction x. -/
theorem deriv_pinning_function_eq_log (x : ℝ) (hx : 0 < x) :
    deriv (fun x ↦ 1 - x + x * log x) x = log x := by
  have hder : HasDerivAt (fun x ↦ 1 - x + x * log x) _ x :=
    ((hasDerivAt_id' _).const_sub 1).fun_add ((hasDerivAt_id' _).fun_mul ((hasDerivAt_id' _).log (by positivity)))
  rw [hder.deriv]
  field_simp
  ring

/-- The energy ps·Lam gained per unit length by moving all donated electrons to the surface, divided by the Coulomb energy scale F0, equals 4·es·ps/(qs·Ns·Rs²). -/
theorem surface_gain_over_coulomb_scale_eq (Rs qs Ns es ps Lam F0 : ℝ) (hRs : 0 < Rs) (hqs : 0 < qs) (hNs : 0 < Ns) (hes : 0 < es)
    (hps : 0 < ps) (eLam : Lam = qs * Ns * π * Rs ^ 2) (eF0 : F0 = Lam ^ 2 / (4 * π * es)) :
    ps * Lam / F0 = 4 * es * ps / (qs * Ns * Rs ^ 2) := by
  subst eF0 eLam
  field_simp

/-- For x > 0 and s > 0, the expression s − x − x log(s/x), which in the depleted shell is the dimensionless cost of one more electron, has the derivative 1 − x/s with respect to s at fixed x. -/
theorem deriv_electron_cost_in_shell (x s : ℝ) (hx : 0 < x) (hs : 0 < s) :
    deriv (fun s ↦ s - x - x * log (s / x)) s = 1 - x / s := by
  have hder : HasDerivAt (fun s ↦ s - x - x * log (s / x)) _ s :=
    ((hasDerivAt_id' _).sub_const x).fun_sub ((((hasDerivAt_id' _).div_const x).log (by positivity)).const_mul x)
  rw [hder.deriv]
  field_simp

end ADopedWireWithAPinned
